import Mathlib

/-!
# A linear rotor aligned by a nonresonant field: weak- and strong-field identities

A rigid linear molecule (rotational constant B, polarizability anisotropy Δα > 0) in a fast nonresonant field of amplitude E₀, at angle θ to its axis, has cycle-averaged H/B = Ĵ² − D·cos²θ, D = ΔαE₀²/(4B). Eigenvalues are λ, eigenfunctions (1−x²)^(m/2)·u(x)·exp(iMφ), with x = cosθ continued beyond [−1,1]; p = u′/u obeys a Riccati equation.

Quantum numbers, here positive reals, are Jq = J, mq = m = |M|, nq = J−m and the polar-well oscillator number vq = v; qq = q = 2v+m+1.

Weak field: λ ≈ J(J+1)−br·D; A2, A2n are the squared cosθ matrix elements from J to J−1, J+1; p ≈ p0+D·p1, with large-x truncations p0 = nq/x+aa/x³, p1 = bb·x.

Strong field: λ ≈ −D+2q√D+l2; p ≈ √D+r1 near x = 1; s2 is the oscillator average of s², where s = √D·θ².

In the last theorem x means D.
-/

open Real

namespace ALinearRotorAlignedByA

/-- The squared matrix elements (J²−m²)/(4J²−1) and ((J+1)²−m²)/(4(J+1)²−1) add up to the weak-field coefficient br = 1/3 + 2[J(J+1)−3m²]/[3(2J−1)(2J+3)]. -/
theorem sum_of_squared_cos_matrix_elements (Jq mq A2 A2n br : ℝ) (hJq : 0 < Jq) (hmq : 0 < mq) (hne : 4 * Jq ^ 2 - 1 ≠ 0)
    (hne1 : 4 * (Jq + 1) ^ 2 - 1 ≠ 0) (hne2 : 3 * (2 * Jq - 1) * (2 * Jq + 3) ≠ 0)
    (eA2 : A2 = (Jq ^ 2 - mq ^ 2) / (4 * Jq ^ 2 - 1))
    (eA2n : A2n = ((Jq + 1) ^ 2 - mq ^ 2) / (4 * (Jq + 1) ^ 2 - 1))
    (ebr : br = 1 / 3 + 2 * (Jq * (Jq + 1) - 3 * mq ^ 2) / (3 * (2 * Jq - 1) * (2 * Jq + 3))) :
    A2 + A2n = br := by
  subst ebr eA2n eA2
  grind

/-- The fraction [2J(J+1)−1−2m²]/[(2J−1)(2J+3)], the expression for the free-rotor average of cos²θ, equals 1/3 + 2[J(J+1)−3m²]/[3(2J−1)(2J+3)]. -/
theorem weak_field_coefficient_splits_off_one_third (Jq mq br : ℝ) (hJq : 0 < Jq) (hmq : 0 < mq) (hne : 3 * (2 * Jq - 1) * (2 * Jq + 3) ≠ 0)
    (hne1 : (2 * Jq - 1) * (2 * Jq + 3) ≠ 0)
    (ebr : br = 1 / 3 + 2 * (Jq * (Jq + 1) - 3 * mq ^ 2) / (3 * (2 * Jq - 1) * (2 * Jq + 3))) :
    (2 * Jq * (Jq + 1) - 1 - 2 * mq ^ 2) / ((2 * Jq - 1) * (2 * Jq + 3)) = br := by
  subst ebr
  grind

/-- The squared coefficients of the Laguerre recurrence for s, namely q², (v+1)(v+m+1) and v(v+m), add up to s2 = (3q²−m²+1)/2. -/
theorem sum_of_squared_laguerre_recurrence_coefficients (mq vq qq s2 : ℝ) (hmq : 0 < mq) (hvq : 0 < vq) (eqq : qq = 2 * vq + mq + 1)
    (es2 : s2 = (3 * qq ^ 2 - mq ^ 2 + 1) / 2) :
    qq ^ 2 + (vq + 1) * (vq + mq + 1) + vq * (vq + mq) = s2 := by
  subst es2 eqq
  ring

/-- With s2 = (3q²−m²+1)/2, the first-order correction (m²−1)/3 − s2/3 to the oscillator energy equals the strong-field constant l2 = −(q²−m²+1)/2. -/
theorem strong_field_constant_from_second_moment (mq vq qq l2 s2 : ℝ) (hmq : 0 < mq) (hvq : 0 < vq) (eqq : qq = 2 * vq + mq + 1)
    (el2 : l2 = (-(qq ^ 2 - mq ^ 2 + 1)) / 2) (es2 : s2 = (3 * qq ^ 2 - mq ^ 2 + 1) / 2) :
    (mq ^ 2 - 1) / 3 - s2 / 3 = l2 := by
  subst es2 el2 eqq
  ring

/-- For x > 0, inserting p0 = nq/x + aa/x³ with aa = nq(nq−1)/(2J−1) and λ = J(J+1), where J = nq + mq, into the left side of the zero-field Riccati equation leaves only [(2nq−3)·aa − aa²]/x⁴ + aa²/x⁶. -/
theorem zero_field_riccati_residual (x nq mq aa p0 : ℝ) (hx : 0 < x) (hnq : 0 < nq) (hmq : 0 < mq)
    (hne : 2 * (nq + mq) - 1 ≠ 0) (eaa : aa = nq * (nq - 1) / (2 * (nq + mq) - 1))
    (ep0 : p0 = nq / x + aa / x ^ 3) :
    (1 - x ^ 2) * (deriv (fun x ↦ nq / x + nq * (nq - 1) / (2 * (nq + mq) - 1) / x ^ 3) x + p0 ^ 2) - 2 * (mq + 1) * x * p0 + (nq + mq) * (nq + mq + 1) - mq * (mq + 1) = ((2 * nq - 3) * aa - aa ^ 2) / x ^ 4 + aa ^ 2 / x ^ 6 := by
  subst ep0 eaa
  have hder : HasDerivAt (fun x ↦ nq / x + nq * (nq - 1) / (2 * (nq + mq) - 1) / x ^ 3) _ x :=
    ((hasDerivAt_const _ nq).fun_div (hasDerivAt_id' _) (by positivity)).fun_add ((hasDerivAt_const _ (nq * (nq - 1) / (2 * (nq + mq) - 1))).fun_div ((hasDerivAt_id' _).fun_pow 3) (by positivity))
  rw [hder.deriv]
  field_simp
  ring

/-- For x > 0, take p0 = nq/x + aa/x³ and p1 = bb·x, with aa = nq(nq−1)/(2J−1), bb = 1/(2J+3) and J = nq + mq. The terms of the Riccati equation at first order in D, apart from the eigenvalue correction, then sum to br + 2·aa·bb/x². -/
theorem first_order_riccati_terms_give_weak_field_coefficient (x nq mq aa bb p0 p1 : ℝ) (hx : 0 < x) (hnq : 0 < nq) (hmq : 0 < mq)
    (hne : 2 * (nq + mq) - 1 ≠ 0) (hne1 : 3 * (2 * (nq + mq) - 1) * (2 * (nq + mq) + 3) ≠ 0)
    (eaa : aa = nq * (nq - 1) / (2 * (nq + mq) - 1)) (ebb : bb = 1 / (2 * (nq + mq) + 3))
    (ep0 : p0 = nq / x + aa / x ^ 3) (ep1 : p1 = bb * x) :
    (1 - x ^ 2) * (deriv (fun x ↦ 1 / (2 * (nq + mq) + 3) * x) x + 2 * p0 * p1) - 2 * (mq + 1) * x * p1 + x ^ 2 = 1 / 3 + 2 * ((nq + mq) * (nq + mq + 1) - 3 * mq ^ 2) / (3 * (2 * (nq + mq) - 1) * (2 * (nq + mq) + 3)) + 2 * aa * bb / x ^ 2 := by
  subst ep1 ep0 ebb eaa
  have hder : HasDerivAt (fun x ↦ 1 / (2 * (nq + mq) + 3) * x) _ x :=
    (hasDerivAt_id' _).const_mul (1 / (2 * (nq + mq) + 3))
  rw [hder.deriv]
  field_simp
  ring

/-- For x > 0 and x ≠ 1, the strong-field term r1 = ((m+1)x − q)/(1−x²) of the logarithmic derivative has the partial fractions v/(x−1) − (v+m+1)/(x+1). -/
theorem strong_field_log_derivative_partial_fractions (x mq vq qq r1 : ℝ) (hx : 0 < x) (hmq : 0 < mq) (hvq : 0 < vq) (hne : x - 1 ≠ 0)
    (hne1 : 1 - x ^ 2 ≠ 0) (eqq : qq = 2 * vq + mq + 1)
    (er1 : r1 = vq / (x - 1) - (vq + mq + 1) / (x + 1)) :
    ((mq + 1) * x - qq) / (1 - x ^ 2) = r1 := by
  subst er1 eqq
  field_simp
  ring

/-- For D > 0, written x here, minus the derivative with respect to D of the three-term strong-field energy −D + 2q√D − (q²−m²+1)/2 equals 1 − q/√D. -/
theorem negative_slope_of_truncated_strong_field_energy (x mq vq qq : ℝ) (hx : 0 < x) (hmq : 0 < mq) (hvq : 0 < vq) (eqq : qq = 2 * vq + mq + 1) :
    -deriv (fun x ↦ (-x) + 2 * (2 * vq + mq + 1) * √x + (-((2 * vq + mq + 1) ^ 2 - mq ^ 2 + 1)) / 2) x = 1 - qq / √x := by
  subst eqq
  have hder : HasDerivAt (fun x ↦ (-x) + 2 * (2 * vq + mq + 1) * √x + (-((2 * vq + mq + 1) ^ 2 - mq ^ 2 + 1)) / 2) _ x :=
    ((hasDerivAt_id' _).fun_neg.fun_add (((hasDerivAt_id' _).sqrt (by positivity)).const_mul (2 * (2 * vq + mq + 1)))).add_const ((-((2 * vq + mq + 1) ^ 2 - mq ^ 2 + 1)) / 2)
  rw [hder.deriv]
  ring

end ALinearRotorAlignedByA
